import Mathlib

/-!
# Misfit, residual strain and dislocation spacing at a partly relaxed epitaxial interface

A cubic silicide film lies on unstrained Si(001), with parallel cube axes. Ls and Lf are the stress-free lattice parameters of substrate and film, and Lp is the film's mean in-plane lattice parameter. In the row-counting theorem, Ls is instead the spacing of the substrate's atomic rows.

The misfit is f = (Lf−Ls)/Ls, the residual strain es = (Lp−Lf)/Lf, the mismatch dl = (Lp−Ls)/Ls, and the degree of relaxation Rr = (Lp−Ls)/(Lf−Ls). A coherent film has dl = 0, a fully relaxed one Rr = 1.

Misfit dislocations whose in-plane edge component has magnitude b are taken to have the spacing p = b/|η|, where η = dl/(1+dl). The first-order spacing is p_lin = b/|f+es|. The parameter t scales f and es together. All other variables in the theorems are assumed positive.
-/

open Real

namespace MisfitResidualStrainAndDislocationSpacing

/-- For positive lattice parameters, the mismatch between the strained film and the substrate equals the misfit plus the residual strain plus their product. -/
theorem mismatch_eq_misfit_add_strain_add_product (Ls Lf Lp : ℝ) (hLs : 0 < Ls) (hLf : 0 < Lf) (hLp : 0 < Lp) :
    (Lp - Ls) / Ls = (Lf - Ls) / Ls + (Lp - Lf) / Lf + (Lf - Ls) / Ls * ((Lp - Lf) / Lf) := by
  field_simp
  ring

/-- For positive misfit f, the strain es = −f + f²/(1+f) satisfies (1+f)(1+es) = 1, the condition for a coherent film. -/
theorem coherent_strain_gives_zero_mismatch (f : ℝ) (hf : 0 < f) :
    (1 + f) * (1 + ((-f) + f ^ 2 / (1 + f))) = 1 := by
  field_simp
  ring

/-- For positive f and Rr, the residual strain es = −(1−Rr)f/(1+f) gives the mismatch (1+f)(1+es) − 1 = Rr·f. -/
theorem mismatch_eq_relaxation_mul_misfit (f Rr : ℝ) (hf : 0 < f) (hRr : 0 < Rr) :
    (1 + f) * (1 - (1 - Rr) * f / (1 + f)) - 1 = Rr * f := by
  field_simp
  ring

/-- If atomic rows are Ls apart in the substrate and (1+dl)Ls apart in the film, with dl positive, the substrate has η/Ls more rows per unit length than the film, where η = dl/(1+dl). -/
theorem row_density_difference_eq_eta_div_row_spacing (Ls dl : ℝ) (hLs : 0 < Ls) (hdl : 0 < dl) :
    1 / Ls - 1 / ((1 + dl) * Ls) = dl / (1 + dl) / Ls := by
  field_simp
  ring

/-- For positive f and es, the quantity η = 1 − 1/((1+f)(1+es)) equals (es − e_c)/(1+es), where e_c = −f/(1+f) is the coherent strain. -/
theorem eta_in_terms_of_strain_minus_coherent_strain (f es : ℝ) (hf : 0 < f) (hes : 0 < es) :
    1 - 1 / ((1 + f) * (1 + es)) = (es + f / (1 + f)) / (1 + es) := by
  field_simp
  ring

/-- When a positive misfit f and a positive strain es are both scaled by t, the derivative of η = 1 − 1/((1+t·f)(1+t·es)) with respect to t at t = 0 is f + es. -/
theorem eta_first_order_eq_misfit_add_strain (f es : ℝ) (hf : 0 < f) (hes : 0 < es) (hne : (1 + 0 * f) * (1 + 0 * es) ≠ 0) :
    deriv (fun t ↦ 1 - 1 / ((1 + t * f) * (1 + t * es))) 0 = f + es := by
  have hder : HasDerivAt (fun t ↦ 1 - 1 / ((1 + t * f) * (1 + t * es))) _ 0 :=
    ((hasDerivAt_const _ 1).fun_div ((((hasDerivAt_id' _).mul_const f).const_add 1).fun_mul (((hasDerivAt_id' _).mul_const es).const_add 1)) (by positivity)).const_sub 1
  rw [hder.deriv]
  ring

/-- For positive f and Rr, the sum of the misfit and the residual strain es = −(1−Rr)f/(1+f) equals f(Rr+f)/(1+f). -/
theorem misfit_add_strain_in_terms_of_relaxation (f Rr : ℝ) (hf : 0 < f) (hRr : 0 < Rr) :
    f - (1 - Rr) * f / (1 + f) = f * (Rr + f) / (1 + f) := by
  field_simp
  ring

/-- For positive f and Rr, with p/b = (1+Rr·f)/(Rr·f) and b/p_lin = f − (1−Rr)f/(1+f), the relative difference p/p_lin − 1 equals f(1 − Rr + Rr² + Rr·f)/(Rr(1+f)). -/
theorem relative_difference_of_unexpanded_and_first_order_spacing (f Rr : ℝ) (hf : 0 < f) (hRr : 0 < Rr) :
    (1 + Rr * f) / (Rr * f) * (f - (1 - Rr) * f / (1 + f)) - 1 = f * (1 - Rr + Rr ^ 2 + Rr * f) / (Rr * (1 + f)) := by
  field_simp
  ring

/-- For positive misfit, the expression for the relative difference p/p_lin − 1 reduces to f at full relaxation, Rr = 1. -/
theorem relative_spacing_difference_at_full_relaxation_eq_misfit (f : ℝ) (hf : 0 < f) :
    f * (1 - 1 + 1 ^ 2 + 1 * f) / (1 * (1 + f)) = f := by
  field_simp
  ring

end MisfitResidualStrainAndDislocationSpacing
